import Mathlib

/-!
# Nonlinear scaling fields and resonance logarithms near a critical fixed point

Near a critical fixed point of a spin model in dd dimensions, couplings flow under blocking with positive eigenvalues ya, yb, yc. D denotes the derivative along the flow; a scaling field g with eigenvalue y obeys Dg = y·g. The free energy per site f obeys (dd − D)f = G, where G is blocking's spin-independent contribution.

x1, x2 are scaling fields with eigenvalues ya, yb; gnon, gres are scaling fields built from a coupling x3; freg, flog are contributions to f. rr is the coefficient of x1·x2 in Dx3, or of a monomial in G.

The thermal and ordering couplings u, v (eigenvalues ya, yb) flow, to second order, as Du = flowt = ya·u + ps·u² + qs·v² and Dv = flowh = yb·v + ss·u·v; ghs is the ordering scaling field to second order.
-/

open Real

namespace NonlinearScalingFieldsAndResonanceLogarithms

/-- If Dx3 = yc·x3 + rr·x1·x2 and yc ≠ ya + yb, then gnon = x3 + rr·x1·x2/(yc − ya − yb) obeys D gnon = yc·gnon, for positive x1, x2, x3 and rr. -/
theorem nonresonant_quadratic_correction_gives_scaling_field (ya yb yc x1 x2 x3 rr gnon : ℝ) (hya : 0 < ya) (hyb : 0 < yb) (hyc : 0 < yc)
    (hx1 : 0 < x1) (hx2 : 0 < x2) (hx3 : 0 < x3) (hrr : 0 < rr) (hne : yc - ya - yb ≠ 0)
    (egnon : gnon = x3 + rr / (yc - ya - yb) * x1 * x2) :
    ya * x1 * deriv (fun x1 ↦ x3 + rr / (yc - ya - yb) * x1 * x2) x1 + yb * x2 * deriv (fun x2 ↦ x3 + rr / (yc - ya - yb) * x1 * x2) x2 + (yc * x3 + rr * x1 * x2) * deriv (fun x3 ↦ x3 + rr / (yc - ya - yb) * x1 * x2) x3 = yc * gnon := by
  subst egnon
  have hder1 : HasDerivAt (fun x1 ↦ x3 + rr / (yc - ya - yb) * x1 * x2) _ x1 :=
    (((hasDerivAt_id' _).const_mul (rr / (yc - ya - yb))).mul_const x2).const_add x3
  have hder2 : HasDerivAt (fun x2 ↦ x3 + rr / (yc - ya - yb) * x1 * x2) _ x2 :=
    ((hasDerivAt_id' _).const_mul (rr / (yc - ya - yb) * x1)).const_add x3
  have hder3 : HasDerivAt (fun x3 ↦ x3 + rr / (yc - ya - yb) * x1 * x2) _ x3 :=
    (hasDerivAt_id' _).add_const (rr / (yc - ya - yb) * x1 * x2)
  rw [hder1.deriv, hder2.deriv, hder3.deriv]
  field_simp
  ring

/-- At resonance, where Dx3 = (ya + yb)·x3 + rr·x1·x2, the combination gres = x3 − (rr/ya)·x1·x2·ln x1 obeys D gres = (ya + yb)·gres, for positive x1, x2, x3 and rr. -/
theorem resonant_logarithmic_correction_gives_scaling_field (ya yb x1 x2 x3 rr gres : ℝ) (hya : 0 < ya) (hyb : 0 < yb) (hx1 : 0 < x1) (hx2 : 0 < x2)
    (hx3 : 0 < x3) (hrr : 0 < rr) (egres : gres = x3 - rr / ya * x1 * x2 * log x1) :
    ya * x1 * deriv (fun x1 ↦ x3 - rr / ya * x1 * x2 * log x1) x1 + yb * x2 * deriv (fun x2 ↦ x3 - rr / ya * x1 * x2 * log x1) x2 + ((ya + yb) * x3 + rr * x1 * x2) * deriv (fun x3 ↦ x3 - rr / ya * x1 * x2 * log x1) x3 = (ya + yb) * gres := by
  subst egres
  have hder1 : HasDerivAt (fun x1 ↦ x3 - rr / ya * x1 * x2 * log x1) _ x1 :=
    ((((hasDerivAt_id' _).const_mul (rr / ya)).mul_const x2).fun_mul ((hasDerivAt_id' _).log (by positivity))).const_sub x3
  have hder2 : HasDerivAt (fun x2 ↦ x3 - rr / ya * x1 * x2 * log x1) _ x2 :=
    (((hasDerivAt_id' _).const_mul (rr / ya * x1)).mul_const (log x1)).const_sub x3
  have hder3 : HasDerivAt (fun x3 ↦ x3 - rr / ya * x1 * x2 * log x1) _ x3 :=
    (hasDerivAt_id' _).sub_const (rr / ya * x1 * x2 * log x1)
  rw [hder1.deriv, hder2.deriv, hder3.deriv]
  field_simp
  ring

/-- If dd ≠ ya + 2·yb, then freg = rr·x1·x2²/(dd − ya − 2·yb) solves the free-energy equation (dd − D)f = G with G = rr·x1·x2², for positive x1, x2 and rr. -/
theorem monomial_solves_nonresonant_free_energy_equation (ya yb dd x1 x2 rr freg : ℝ) (hya : 0 < ya) (hyb : 0 < yb) (hdd : 0 < dd) (hx1 : 0 < x1)
    (hx2 : 0 < x2) (hrr : 0 < rr) (hne : dd - ya - 2 * yb ≠ 0)
    (efreg : freg = rr * x1 * x2 ^ 2 / (dd - ya - 2 * yb)) :
    dd * freg - ya * x1 * deriv (fun x1 ↦ rr * x1 * x2 ^ 2 / (dd - ya - 2 * yb)) x1 - yb * x2 * deriv (fun x2 ↦ rr * x1 * x2 ^ 2 / (dd - ya - 2 * yb)) x2 = rr * x1 * x2 ^ 2 := by
  subst efreg
  have hder1 : HasDerivAt (fun x1 ↦ rr * x1 * x2 ^ 2 / (dd - ya - 2 * yb)) _ x1 :=
    (((hasDerivAt_id' _).const_mul rr).mul_const (x2 ^ 2)).div_const (dd - ya - 2 * yb)
  have hder2 : HasDerivAt (fun x2 ↦ rr * x1 * x2 ^ 2 / (dd - ya - 2 * yb)) _ x2 :=
    (((hasDerivAt_id' _).fun_pow 2).const_mul (rr * x1)).div_const (dd - ya - 2 * yb)
  rw [hder1.deriv, hder2.deriv]
  field_simp
  ring

/-- When the dimension equals 2·ya, the term flog = −(rr/ya)·x1²·ln x1 solves the free-energy equation (2·ya − D)f = G with G = rr·x1², for positive x1 and rr. -/
theorem logarithmic_term_solves_resonant_free_energy_equation (ya x1 rr flog : ℝ) (hya : 0 < ya) (hx1 : 0 < x1) (hrr : 0 < rr)
    (eflog : flog = (-rr) / ya * x1 ^ 2 * log x1) :
    2 * ya * flog - ya * x1 * deriv (fun x1 ↦ (-rr) / ya * x1 ^ 2 * log x1) x1 = rr * x1 ^ 2 := by
  subst eflog
  have hder : HasDerivAt (fun x1 ↦ (-rr) / ya * x1 ^ 2 * log x1) _ x1 :=
    (((hasDerivAt_id' _).fun_pow 2).const_mul ((-rr) / ya)).fun_mul ((hasDerivAt_id' _).log (by positivity))
  rw [hder.deriv]
  field_simp
  ring

/-- Under the second-order flow, ghs = v·(1 − ss·u/ya) obeys the scaling equation with eigenvalue yb up to a remainder cubic in the couplings: D ghs − yb·ghs = −ss²·u²·v/ya − (ss/ya)·v·(ps·u² + qs·v²). -/
theorem ordering_field_scales_up_to_cubic_terms (u v ps qs ss ya yb flowh flowt ghs : ℝ) (hya : 0 < ya) (hyb : 0 < yb)
    (eflowh : flowh = yb * v + ss * u * v)
    (eflowt : flowt = ya * u + ps * u ^ 2 + qs * v ^ 2) (eghs : ghs = v * (1 - ss * u / ya)) :
    flowt * deriv (fun u ↦ v * (1 - ss * u / ya)) u + flowh * deriv (fun v ↦ v * (1 - ss * u / ya)) v - yb * ghs = (-ss ^ 2) * u ^ 2 * v / ya - ss / ya * v * (ps * u ^ 2 + qs * v ^ 2) := by
  subst eghs eflowt eflowh
  have hder1 : HasDerivAt (fun u ↦ v * (1 - ss * u / ya)) _ u :=
    ((((hasDerivAt_id' _).const_mul ss).div_const ya).const_sub 1).const_mul v
  have hder2 : HasDerivAt (fun v ↦ v * (1 - ss * u / ya)) _ v :=
    (hasDerivAt_id' _).mul_const (1 - ss * u / ya)
  rw [hder1.deriv, hder2.deriv]
  field_simp
  ring

/-- With thermal eigenvalue ya, ordering eigenvalue yb, Δ = yb/ya and α = 2 − dd/ya, the susceptibility exponent γ = 2Δ − 2 + α equals (2·yb − dd)/ya. -/
theorem susceptibility_exponent_in_terms_of_eigenvalues (ya yb dd : ℝ) (hya : 0 < ya) (hyb : 0 < yb) (hdd : 0 < dd) :
    2 * yb / ya - 2 + (2 - dd / ya) = (2 * yb - dd) / ya := by
  ring

end NonlinearScalingFieldsAndResonanceLogarithms
